import Mathlib

/-!
# Screened Coulomb scattering in terms of the single variable t

A projectile (mass ma, laboratory energy ta) scatters classically and elastically from an atom at rest (mass mb, recoil energy tb) in the potential V = (kk/r)φ(r/aa), with kk = Z₁Z₂e², screening length aa and screening function φ. The reduced distance is x = r/aa, b is the impact parameter divided by aa, d is the decay constant in φ = exp(−d·x), th is the centre-of-mass scattering angle, and ep = aa·Ec/kk, with centre-of-mass energy Ec = ta·mb/(ma + mb). With eta = √t = ep·sin(th/2), the cross-section is dσ = π·aa²·f·d(eta)/eta², where f = −eta²·d(b²)/d(eta). At small angles, to first order in V, eta = g(b)/2, where the function g(b) = G(b)/b is fixed by φ. Two theorems use the sample function G(b) = exp(−b). For the unscreened potential φ = 1, b² = 1/(4·eta²) − 1/(4·ep²).
-/

open Real

namespace ScreenedCoulombScatteringInTermsOf

/-- For the screening function φ(x) = exp(−d·x), the reduced force −(φ/x)′ equals (φ − x·φ′)/x². -/
theorem reduced_force_for_exponential_screening (x d : ℝ) (hx : 0 < x) (hd : 0 < d) :
    -deriv (fun x ↦ exp ((-d) * x) / x) x = (exp ((-d) * x) - x * deriv (fun x ↦ exp ((-d) * x)) x) / x ^ 2 := by
  have hder1 : HasDerivAt (fun x ↦ exp ((-d) * x) / x) _ x :=
    ((hasDerivAt_id' _).const_mul (-d)).exp.fun_div (hasDerivAt_id' _) (by positivity)
  have hder2 : HasDerivAt (fun x ↦ exp ((-d) * x)) _ x :=
    ((hasDerivAt_id' _).const_mul (-d)).exp
  rw [hder1.deriv, hder2.deriv]
  ring

/-- For t > 0, the derivative of √t divided by t equals 1/(2·t^(3/2)). With eta = √t, this says d(eta)/eta² = dt/(2·t^(3/2)). -/
theorem cross_section_measure_in_terms_of_t (t : ℝ) (ht : 0 < t) :
    deriv (fun t ↦ √t) t / t = 1 / (2 * (√t) ^ 3) := by
  have hder : HasDerivAt (fun t ↦ √t) _ t :=
    (hasDerivAt_id' _).sqrt (by positivity)
  rw [hder.deriv]
  grind

/-- For the sample function g(b) = exp(−b)/b and eta = g/2, the expression −eta²·2b/(d(eta)/db) for f equals −b·g²/g′, provided the derivatives are nonzero. -/
theorem scattering_function_in_terms_of_g_for_sample_deflection (b : ℝ) (hb : 0 < b) (hne : deriv (fun b ↦ exp (-b) / (2 * b)) b ≠ 0)
    (hne1 : deriv (fun b ↦ exp (-b) / b) b ≠ 0) :
    (-(exp (-b) / (2 * b)) ^ 2) * 2 * b / deriv (fun b ↦ exp (-b) / (2 * b)) b = (-b) * (exp (-b) / b) ^ 2 / deriv (fun b ↦ exp (-b) / b) b := by
  have hder1 : HasDerivAt (fun b ↦ exp (-b) / (2 * b)) _ b :=
    (hasDerivAt_id' _).fun_neg.exp.fun_div ((hasDerivAt_id' _).const_mul 2) (by positivity)
  have hder2 : HasDerivAt (fun b ↦ exp (-b) / b) _ b :=
    (hasDerivAt_id' _).fun_neg.exp.fun_div (hasDerivAt_id' _) (by positivity)
  rw [hder1.deriv, hder2.deriv]
  field_simp

/-- For the sample function G(b) = exp(−b) and g = G/b, the two expressions −b·g²/g′ and b·G²/(G − b·G′) for f are equal, provided their denominators are nonzero. -/
theorem scattering_function_forms_agree_for_sample_deflection (b : ℝ) (hb : 0 < b) (hne : deriv (fun b ↦ exp (-b) / b) b ≠ 0)
    (hne1 : exp (-b) - b * deriv (fun b ↦ exp (-b)) b ≠ 0) :
    (-b) * (exp (-b) / b) ^ 2 / deriv (fun b ↦ exp (-b) / b) b = b * (exp (-b)) ^ 2 / (exp (-b) - b * deriv (fun b ↦ exp (-b)) b) := by
  have hder1 : HasDerivAt (fun b ↦ exp (-b) / b) _ b :=
    (hasDerivAt_id' _).fun_neg.exp.fun_div (hasDerivAt_id' _) (by positivity)
  have hder2 : HasDerivAt (fun b ↦ exp (-b)) _ b :=
    (hasDerivAt_id' _).fun_neg.exp
  rw [hder1.deriv, hder2.deriv]
  grind

/-- For the unscreened potential, the expression 1 − 1/(ep·x) − b²/x² under the root of the deflection integral equals 1 + k² − u², where k = 1/(2·ep·b) and u = k + b/x. -/
theorem coulomb_radicand_completed_square (x b ep : ℝ) (hx : 0 < x) (hb : 0 < b) (hep : 0 < ep) :
    1 - 1 / (ep * x) - b ^ 2 / x ^ 2 = 1 + (1 / (2 * ep * b)) ^ 2 - (1 / (2 * ep * b) + b / x) ^ 2 := by
  field_simp
  ring

/-- The derivative of 1/(4·eta²), the eta-dependent part of b² for the unscreened potential, multiplied by −eta² gives the Rutherford value f = 1/(2·eta). -/
theorem coulomb_scattering_function (eta : ℝ) (heta : 0 < eta) :
    (-eta ^ 2) * deriv (fun eta ↦ 1 / (4 * eta ^ 2)) eta = 1 / (2 * eta) := by
  have hder : HasDerivAt (fun eta ↦ 1 / (4 * eta ^ 2)) _ eta :=
    (hasDerivAt_const _ 1).fun_div (((hasDerivAt_id' _).fun_pow 2).const_mul 4) (by positivity)
  rw [hder.deriv]
  field_simp
  ring

/-- With f = 1/(2·eta) and eta = ep·sin(th/2) nonzero, the cross-section per centre-of-mass solid angle in units of aa², ep²·f/(8·eta³), takes the Rutherford form (1/(4·ep))²/sin⁴(th/2). -/
theorem rutherford_formula_from_scattering_function (ep th : ℝ) (hep : 0 < ep) (hth : 0 < th) (hne : 8 * (ep * sin (th / 2)) ^ 3 ≠ 0)
    (hne1 : 2 * ep * sin (th / 2) ≠ 0) (hne2 : (sin (th / 2)) ^ 4 ≠ 0) :
    ep ^ 2 * (1 / (2 * ep * sin (th / 2))) / (8 * (ep * sin (th / 2)) ^ 3) = (1 / (4 * ep)) ^ 2 / (sin (th / 2)) ^ 4 := by
  field_simp
  ring

/-- With ep = aa·ta·mb/((ma + mb)·kk) and the maximum recoil energy Tmax = 4·ma·mb·ta/(ma + mb)², the expression ep²·tb/Tmax for t equals aa²·mb·ta·tb/(4·ma·kk²). -/
theorem t_in_terms_of_projectile_and_recoil_energies (ma mb ta tb aa kk : ℝ) (hma : 0 < ma) (hmb : 0 < mb) (hta : 0 < ta) (htb : 0 < tb)
    (haa : 0 < aa) (hkk : 0 < kk) :
    (aa * ta * mb / ((ma + mb) * kk)) ^ 2 * tb / (4 * ma * mb * ta / (ma + mb) ^ 2) = aa ^ 2 * mb * ta * tb / (4 * ma * kk ^ 2) := by
  field_simp

end ScreenedCoulombScatteringInTermsOf
